import Mathlib

/-!
# Flare bias correction of a line grating: damping, border bias and two-beam image slopes

Opaque lines of pitch p are printed lithographically; mask widths and flare are recomputed in turn to reach the target printed width C₀. Flare is the mask's open fraction convolved with a non-negative kernel of weight T. For the uniform array, z = ST/(Mp), where S is the printed-width loss per unit flare and M the derivative of printed width with respect to mask width at fixed flare. With damping weight θ and a non-negative kernel transform, linearised error multipliers lie between 1−θ(1+z) and 1−θ. For an exponential kernel, the linearised extra width at a border with a clear field is √(1+z)−1 times the uniform mask width.

The scatter-free two-beam image intensity is y²+sy²−2·y·sy·cos(2πt), where y is the open fraction, sy = sin(πy)/π, and t is the distance from the line centre divided by p. At the target edge, cos(2πt) equals kk = cos(πC₀/p).
-/

open Real

namespace FlareBiasCorrectionOfALine

/-- For z > 0 and damping weight θ = 2/(2+z), the upper limit 1−θ of the error multiplier equals z/(2+z). -/
theorem damped_multiplier_upper_limit_eq (z : ℝ) (hz : 0 < z) :
    1 - 2 / (2 + z) = z / (2 + z) := by
  field_simp
  ring

/-- For z > 0 and damping weight θ = 2/(2+z), the lower limit 1−θ(1+z) of the error multiplier equals −z/(2+z). -/
theorem damped_multiplier_lower_limit_eq (z : ℝ) (hz : 0 < z) :
    1 - 2 * (1 + z) / (2 + z) = (-z) / (2 + z) := by
  field_simp
  ring

/-- For z > 0, the extra width at the array border relative to the uniform mask width, √(1+z)−1, equals z/(1+√(1+z)). -/
theorem relative_border_bias_rationalized (z : ℝ) (hz : 0 < z) :
    √(1 + z) - 1 = z / (1 + √(1 + z)) := by
  grind

/-- At fixed open fraction y > 0, the derivative of the scatter-free two-beam intensity with respect to the position t, measured in pitches, is 4π·y·sy·sin(2πt). -/
theorem two_beam_intensity_deriv_position (y t sy : ℝ) (hy : 0 < y) (esy : sy = sin (π * y) / π) :
    deriv (fun t ↦ y ^ 2 + (sin (π * y) / π) ^ 2 - 2 * y * (sin (π * y) / π) * cos (2 * π * t)) t = 4 * π * y * sy * sin (2 * π * t) := by
  subst esy
  have hder : HasDerivAt (fun t ↦ y ^ 2 + (sin (π * y) / π) ^ 2 - 2 * y * (sin (π * y) / π) * cos (2 * π * t)) _ t :=
    (((hasDerivAt_id' _).const_mul (2 * π)).cos.const_mul (2 * y * (sin (π * y) / π))).const_sub (y ^ 2 + (sin (π * y) / π) ^ 2)
  rw [hder.deriv]
  ring

/-- For y > 0 and fixed kk > 0, the derivative of the scatter-free intensity at the target edge with respect to the open fraction y, with sy varying with y, is 2(y−kk·sy) + 2(sy−kk·y)·cos(πy). -/
theorem edge_intensity_deriv_open_fraction (y kk sy : ℝ) (hy : 0 < y) (hkk : 0 < kk) (esy : sy = sin (π * y) / π) :
    deriv (fun y ↦ y ^ 2 + (sin (π * y) / π) ^ 2 - 2 * kk * y * (sin (π * y) / π)) y = 2 * (y - kk * sy) + 2 * (sy - kk * y) * cos (π * y) := by
  subst esy
  have hder : HasDerivAt (fun y ↦ y ^ 2 + (sin (π * y) / π) ^ 2 - 2 * kk * y * (sin (π * y) / π)) _ y :=
    (((hasDerivAt_id' _).fun_pow 2).fun_add ((((hasDerivAt_id' _).const_mul π).sin.div_const π).fun_pow 2)).fun_sub (((hasDerivAt_id' _).const_mul (2 * kk)).fun_mul (((hasDerivAt_id' _).const_mul π).sin.div_const π))
  rw [hder.deriv]
  simp
  ring

end FlareBiasCorrectionOfALine
